import Mathlib

/-!
# Thickness of a silicon nitride film under a nitrogen ion beam

An N₂⁺ beam nitrides silicon and sputters the nitride at the same time. The film is uniform with fixed composition, and the fraction of arriving nitrogen that binds falls exponentially with film thickness. Here ell is the attenuation length of this fall, v the growth rate of the thickness at a bare surface before sputtering is subtracted, and sp the rate at which sputtering reduces the thickness. During a run these are constant, and the thickness tends to ell · log(v/sp).

For a change of beam energy, r is the ratio of the energy to a reference energy, and k is the value of v/sp at the reference energy. The attenuation length is assumed proportional to r and the sputter yield to √r, with the binding fraction at a bare surface fixed. The terminal thickness, in units of the attenuation length at the reference energy, is then r · log(k/√r).
-/

open Real

namespace ThicknessOfASiliconNitrideFilm

/-- The time law for the film thickness, ell · log(v/sp − (v/sp − 1) · exp(−sp · t/ell)), gives zero thickness at t = 0. -/
theorem film_thickness_zero_at_start (ell v sp : ℝ) (hell : 0 < ell) (hv : 0 < v) (hsp : 0 < sp) :
    ell * log (v / sp - (v / sp - 1) * exp ((-sp) * 0 / ell)) = 0 := by
  norm_num

/-- Where the terminal thickness r · log(k/√r) is nonzero, its logarithmic derivative with respect to the logarithm of the beam energy is 1 − 1/(2 log(k/√r)). -/
theorem terminal_thickness_log_deriv_energy (r k : ℝ) (hr : 0 < r) (hk : 0 < k) (hne : r * log (k / √r) ≠ 0)
    (hne1 : 2 * log (k / √r) ≠ 0) :
    r * deriv (fun r ↦ r * log (k / √r)) r / (r * log (k / √r)) = 1 - 1 / (2 * log (k / √r)) := by
  have hder : HasDerivAt (fun r ↦ r * log (k / √r)) _ r :=
    (hasDerivAt_id' _).fun_mul (((hasDerivAt_const _ k).fun_div ((hasDerivAt_id' _).sqrt (by positivity)) (by positivity)).log (by positivity))
  rw [hder.deriv]
  grind

end ThicknessOfASiliconNitrideFilm
